import Mathlib

/-!
# Cut-off radii of scaled size distributions in precipitate coarsening

Spherical precipitates in a dilute matrix coarsen by diffusion-controlled exchange, at constant total precipitate volume and without nucleation. A particle of radius R grows as dR/dt = (A/R)(1/R* − 1/R), with A constant and R* the critical radius. The scaled radius R/R* is written u or v. In the scaled time τ, with dτ = A dt/R*³, it changes at the rate du/dτ = (u − 1)/u² − κu, where κ = (1/(3A)) dR*³/dt is constant for a scaled distribution.

um is the cut-off, the largest scaled radius in such a distribution. p is the exponent of the initial density, which behaves as (R_m − R)^p just below the largest initial radius R_m. The initial distribution is presumed to approach a scaled one. a = 6/5 is the cut-off for p = 0, k0 is the value of κ belonging to it, and Q = 6a − av − v².
-/

open Real

namespace CutOffRadiiOfScaledSize

/-- With κ = (um − 1)/um³, the scaled growth rate (u − 1)/u² − κu is zero at the cut-off u = um. -/
theorem scaled_growth_rate_zero_at_cutoff (um : ℝ) (hum : 0 < um) :
    (um - 1) / um ^ 2 - (um - 1) / um ^ 3 * um = 0 := by
  field_simp
  ring

/-- The function (u − 1)/u³, which gives κ when u is the cut-off, has the derivative (3 − 2u)/u⁴ with respect to u for u > 0. -/
theorem deriv_kappa_as_function_of_cutoff (u : ℝ) (hu : 0 < u) :
    deriv (fun u ↦ (u - 1) / u ^ 3) u = (3 - 2 * u) / u ^ 4 := by
  have hder : HasDerivAt (fun u ↦ (u - 1) / u ^ 3) _ u :=
    ((hasDerivAt_id' _).sub_const 1).fun_div ((hasDerivAt_id' _).fun_pow 3) (by positivity)
  rw [hder.deriv]
  field_simp
  ring

/-- For p > 0, the cut-off um = (3p + 6)/(2p + 5) satisfies (p + 1)(3 − 2um) = 3(um − 1), the condition that links it to the edge exponent p of the initial distribution. -/
theorem cutoff_from_edge_exponent_satisfies_selection_condition (p : ℝ) (hp : 0 < p) :
    (p + 1) * (3 - 2 * ((3 * p + 6) / (2 * p + 5))) - 3 * ((3 * p + 6) / (2 * p + 5) - 1) = 0 := by
  field_simp
  ring

/-- For the cut-off a = 6/5, the cubic k0·v³ − v + 1, which is −v² times the scaled growth rate, factorises as k0(a − v)Q. -/
theorem growth_rate_cubic_factorisation_for_step_edge (v a Q k0 : ℝ) (hv : 0 < v) (ea : a = 6 / 5) (eQ : Q = 6 * a - a * v - v ^ 2)
    (ek0 : k0 = (a - 1) / a ^ 3) :
    k0 * v ^ 3 - v + 1 = k0 * (a - v) * Q := by
  subst ek0 eQ ea
  ring

/-- For the cut-off a = 6/5, the expression −3v²/((a − v)Q), the logarithmic derivative with respect to v of the fraction of particles above v, equals −1/(a − v) + (4v + 5a)/Q. Here v is positive and neither a − v nor Q is zero. -/
theorem log_deriv_fraction_above_partial_fractions (v a Q : ℝ) (hv : 0 < v) (hne : (a - v) * Q ≠ 0) (hne1 : a - v ≠ 0) (hne2 : Q ≠ 0)
    (ea : a = 6 / 5) (eQ : Q = 6 * a - a * v - v ^ 2) :
    (-3) * v ^ 2 / ((a - v) * Q) = (-1) / (a - v) + (4 * v + 5 * a) / Q := by
  subst eQ ea
  grind

end CutOffRadiiOfScaledSize
